import Mathlib

/-!
# Dissolution valence from the mass change in displacement plating

A metal deposits from solution onto a substrate, which dissolves and supplies the electrons. All the deposit stays on the sample. If all oxidised substrate leaves and nothing else changes the mass, the effective dissolution valence, the number of electrons taken up by the depositing metal per substrate atom removed, is n1·B / (A − d/N1) = n1·B·N1 / (N1·A − d).

A and B are the molar masses of the deposited metal and the substrate, N1 is the amount of metal deposited in moles, n1 the number of electrons each of its ions takes up, and d the mass gain of the sample. m1 is an additional mass gain unrelated to deposition. z1 is the actual valence of the dissolving substrate or, with retained oxide, the oxidation number of all oxidised substrate atoms. t is the fraction of these atoms that stays as water-free oxide, and Ox the molar mass of oxygen atoms.
-/

open Real

namespace DissolutionValenceFromTheMassChange

/-- If four moles of deposited metal replace three moles of substrate and each metal ion takes up three electrons, the valence formula gives 4. -/
theorem valence_eq_four_of_four_deposited_for_three_removed (A B : ℝ) (hA : 0 < A) (hB : 0 < B) (hne : A - (4 * A - 3 * B) / 4 ≠ 0) :
    3 * B / (A - (4 * A - 3 * B) / 4) = 4 := by
  field_simp
  ring

/-- If the recorded mass gain includes a constant offset m1, the reciprocal of the valence formula gives the reciprocal of the actual valence minus m1 / (n1·B·N1). -/
theorem inv_apparent_valence_with_mass_offset (A B N1 n1 z1 m1 : ℝ) (hA : 0 < A) (hB : 0 < B) (hN1 : 0 < N1) (hn1 : 0 < n1)
    (hz1 : 0 < z1) (hm1 : 0 < m1) :
    (A - (m1 + N1 * (A - n1 * B / z1)) / N1) / (n1 * B) = 1 / z1 - m1 / (n1 * B * N1) := by
  field_simp
  ring

/-- If a fraction t of the oxidised substrate atoms stays on the sample as oxide, the reciprocal of the uncorrected valence formula gives (1 − t) / z1 − t·Ox / (2·B). -/
theorem inv_apparent_valence_with_retained_oxide (A B n1 z1 Ox t : ℝ) (hA : 0 < A) (hB : 0 < B) (hn1 : 0 < n1) (hz1 : 0 < z1)
    (hOx : 0 < Ox) (ht : 0 < t) :
    (A - (A - (1 - t) * n1 * B / z1 + n1 * t * Ox / 2)) / (n1 * B) = (1 - t) / z1 - t * Ox / (2 * B) := by
  field_simp
  ring

/-- The derivative of the effective valence with respect to the mass gain d, multiplied by d and divided by the valence, equals d / (N1·A − d). -/
theorem relative_sensitivity_of_valence_to_mass_gain (A B d N1 n1 : ℝ) (hA : 0 < A) (hB : 0 < B) (hd : 0 < d) (hN1 : 0 < N1) (hn1 : 0 < n1)
    (hne : N1 * A - d ≠ 0) :
    deriv (fun d ↦ n1 * B * N1 / (N1 * A - d)) d * d * (N1 * A - d) / (n1 * B * N1) = d / (N1 * A - d) := by
  have hder : HasDerivAt (fun d ↦ n1 * B * N1 / (N1 * A - d)) _ d :=
    (hasDerivAt_const _ (n1 * B * N1)).fun_div ((hasDerivAt_id' _).const_sub (N1 * A)) hne
  rw [hder.deriv]
  field_simp
  ring

/-- The derivative of the effective valence with respect to the deposited amount N1, multiplied by N1 and divided by the valence, equals −d / (N1·A − d). -/
theorem relative_sensitivity_of_valence_to_deposited_amount (A B d N1 n1 : ℝ) (hA : 0 < A) (hB : 0 < B) (hd : 0 < d) (hN1 : 0 < N1) (hn1 : 0 < n1)
    (hne : N1 * A - d ≠ 0) :
    deriv (fun N1 ↦ n1 * B * N1 / (N1 * A - d)) N1 * N1 * (N1 * A - d) / (n1 * B * N1) = (-d) / (N1 * A - d) := by
  have hder : HasDerivAt (fun N1 ↦ n1 * B * N1 / (N1 * A - d)) _ N1 :=
    ((hasDerivAt_id' _).const_mul (n1 * B)).fun_div (((hasDerivAt_id' _).mul_const A).sub_const d) hne
  rw [hder.deriv]
  field_simp
  ring

end DissolutionValenceFromTheMassChange
